import Mathlib

/-!
# Floppy-mode fraction of borosilicate and phosphosilicate networks

An oxide network has fixed bond lengths, fixed bond geometry around each cation and free angles at oxygen. Constraints are assumed independent and surface terms are neglected. The floppy-mode fraction is the excess of degrees of freedom over constraints, divided by the degrees of freedom.

Silicon with four half-shared bridging oxygens has 9 degrees of freedom and no floppy modes. If a fraction x of the cations is trigonal boron with three bridges, counting gives the floppy-mode fraction x/(6 − x). With m the mole fraction of B₂O₃ in a B₂O₃–SiO₂ glass whose boron is all trigonal, x = 2m/(1 + m).

In the second theorem, phosphorus replaces boron and x is its fraction of the cations. Each phosphorus brings 3 + 9/2 + 3 degrees of freedom (itself, three half-shared bridging oxygens, one terminal oxygen), 4 bond-length constraints and 5 angle constraints.
-/

open Real

namespace FloppyModeFractionOfBorosilicateAnd

/-- For a B₂O₃ mole fraction m > 0, substituting the boron cation fraction x = 2m/(1 + m) into the floppy-mode fraction x/(6 − x), with nonzero denominator, gives m/(3 + 2m). -/
theorem borosilicate_floppy_fraction_in_mole_fraction (m : ℝ) (hm : 0 < m) (hne : 6 - 2 * m / (1 + m) ≠ 0) :
    2 * m / (1 + m) / (6 - 2 * m / (1 + m)) = m / (3 + 2 * m) := by
  grind

/-- For a phosphorus cation fraction x > 0, the floppy modes per cation, x(3 + 9/2 + 3 − 4 − 5), divided by the nonzero degrees of freedom per cation, 9(1 − x) + x(3 + 9/2 + 3), equal x/(6 + x). -/
theorem phosphosilicate_floppy_fraction_in_cation_fraction (x : ℝ) (hx : 0 < x) (hne : 9 * (1 - x) + x * (3 + 9 / 2 + 3) ≠ 0) :
    x * (3 + 9 / 2 + 3 - 4 - 5) / (9 * (1 - x) + x * (3 + 9 / 2 + 3)) = x / (6 + x) := by
  grind

end FloppyModeFractionOfBorosilicateAnd
